import Mathlib

/-!
# The three-ion term of the ring-resummed cluster series for a symmetric salt

Ions of charge ±ze and total density ρ share one hard-core diameter in a neutral dielectric solution. The three-node term of the ring-resummed Mayer series integrates the bracket h₁₂h₁₃h₂₃ − q₁₂q₁₃h₂₃ − q₁₂q₂₃h₁₃ − q₁₃q₂₃h₁₂ + 2q₁₂q₁₃q₂₃. The chain sum qᵢⱼ is −q for like and +q for unlike ions, q being the screened Coulomb energy's magnitude over k_BT; hᵢⱼ is exp(qᵢⱼ)−1 outside the core, −1 inside. Hats denote Fourier transforms.

In the one-component check, v is the transformed chain sum and u a transformed additional linear bond. In the charge-sign sum, v = q̂, s = (ĥ_like+ĥ_unlike)/2 and d = δ̂ = (ĥ_like−ĥ_unlike)/2 + q̂. In the reduced-bracket identities, y = ρq̂, d = ρδ̂, b = ρĥ_like, and v = y−ρδ̂ is ρ times the transform of sinh q set to zero inside the core.
-/

open Real

namespace TheThreeIonTermOfThe

/-- For one component with positive chain sum v and positive additional bond u, one sixth of the three-node bracket with full bond u + v equals u³/6 + u²v/2. -/
theorem one_component_bracket_with_linear_bond (u v : ℝ) (hu : 0 < u) (hv : 0 < v) :
    ((u + v) ^ 3 - 3 * v ^ 2 * (u + v) + 2 * v ^ 3) / 6 = u ^ 3 / 6 + u ^ 2 * v / 2 := by
  ring

/-- For positive v, s and d, with like bond s + d − v and unlike bond s − d + v, the three-node brackets of the two triples of equal charge signs and the six triples of mixed signs add up to 8(s³ + d³ − 3vd²). -/
theorem bracket_summed_over_charge_signs (v s d : ℝ) (hv : 0 < v) (hs : 0 < s) (hd : 0 < d) :
    2 * ((s + d - v) ^ 3 - 3 * v ^ 2 * (s + d - v) - 2 * v ^ 3) + 6 * ((s + d - v) * (s - d + v) ^ 2 - v ^ 2 * (s + d - v) + 2 * v ^ 2 * (s - d + v) - 2 * v ^ 3) = 8 * (s ^ 3 + d ^ 3 - 3 * v * d ^ 2) := by
  ring

/-- For positive b, y and d, the reduced bracket (b + y − d)³ + d³ − 3yd², in which b + y − d is ρ times the mean of the transformed like and unlike bonds, equals (b + y)³ − 3(b + y)²d + 3bd². -/
theorem reduced_bracket_in_terms_of_like_ion_bond (d y b : ℝ) (hd : 0 < d) (hy : 0 < y) (hb : 0 < b) :
    (b + y - d) ^ 3 + d ^ 3 - 3 * y * d ^ 2 = (b + y) ^ 3 - 3 * (b + y) ^ 2 * d + 3 * b * d ^ 2 := by
  ring

/-- For positive y and v, the difference part (y − v)³ − 3y(y − v)² of the reduced bracket, in which y − v stands for ρδ̂, equals −v³ + 3y²v − 2y³. -/
theorem reduced_bracket_difference_part_in_terms_of_sinh_bond (v y : ℝ) (hv : 0 < v) (hy : 0 < y) :
    (y - v) ^ 3 - 3 * y * (y - v) ^ 2 = (-v ^ 3) + 3 * y ^ 2 * v - 2 * y ^ 3 := by
  ring

end TheThreeIonTermOfThe
